import Mathlib

/-!
# Sag of an elastic pad of finite thickness into a trench

An isotropic, linearly elastic pad of thickness t, in plane strain between a frictionless rigid platen (z=0) and wafer (z=t), is pressed with pressure P over a trench of width w and depth hh; x runs across the trench. Es=E/(1−ν²) and m=ν/(1−ν), with Young's modulus E and Poisson's ratio ν.

Relative to uniform compression, a ripple of wavenumber k has the Airy function φ = B·cos(kx)[kz·sinh(kz)−(1+kt·coth(kt))cosh(kz)], with amplitude B. Integrating Hooke's law gives the normal displacement u = (Bk·cos(kx)[(2+kt·coth(kt))sinh(kz)−kz·cosh(kz)]−m·∂φ/∂z)/Es; uface is u at z=t.

The sag is elliptical, with central value D and cross-sectional area S=πDw/4. For t≫w, finite thickness adds over the trench the normal stress Es·S/(2πt²) times ∫₀^∞ s[G(s)−1]ds, where G(s)=coth(s)+s/sinh²(s). This integral's value, π²/4, is taken as given. All parameters and x are assumed positive.
-/

open Real

namespace SagOfAnElasticPadOf

/-- The derivative ∂φ/∂z of the ripple's Airy function is zero at the platen, z = 0. -/
theorem airy_z_derivative_vanishes_at_platen (x k t B : ℝ) (hx : 0 < x) (hk : 0 < k) (ht : 0 < t) (hB : 0 < B) :
    deriv (fun z ↦ B * cos (k * x) * (k * z * sinh (k * z) - (1 + k * t * cosh (k * t) / sinh (k * t)) * cosh (k * z))) 0 = 0 := by
  have hder : HasDerivAt (fun z ↦ B * cos (k * x) * (k * z * sinh (k * z) - (1 + k * t * cosh (k * t) / sinh (k * t)) * cosh (k * z))) _ 0 :=
    ((((hasDerivAt_id' _).const_mul k).fun_mul ((hasDerivAt_id' _).const_mul k).sinh).fun_sub (((hasDerivAt_id' _).const_mul k).cosh.const_mul (1 + k * t * cosh (k * t) / sinh (k * t)))).const_mul (B * cos (k * x))
  rw [hder.deriv]
  norm_num

/-- The derivative ∂φ/∂z of the ripple's Airy function is zero at the face of the pad, z = t. -/
theorem airy_z_derivative_vanishes_at_face (x k t B : ℝ) (hx : 0 < x) (hk : 0 < k) (ht : 0 < t) (hB : 0 < B) :
    deriv (fun z ↦ B * cos (k * x) * (k * z * sinh (k * z) - (1 + k * t * cosh (k * t) / sinh (k * t)) * cosh (k * z))) t = 0 := by
  have hder : HasDerivAt (fun z ↦ B * cos (k * x) * (k * z * sinh (k * z) - (1 + k * t * cosh (k * t) / sinh (k * t)) * cosh (k * z))) _ t :=
    ((((hasDerivAt_id' _).const_mul k).fun_mul ((hasDerivAt_id' _).const_mul k).sinh).fun_sub (((hasDerivAt_id' _).const_mul k).cosh.const_mul (1 + k * t * cosh (k * t) / sinh (k * t)))).const_mul (B * cos (k * x))
  rw [hder.deriv]
  field_simp
  ring

/-- The ripple's normal displacement u is zero at the platen, z = 0. -/
theorem normal_displacement_vanishes_at_platen (x k t B m Es : ℝ) (hx : 0 < x) (hk : 0 < k) (ht : 0 < t) (hB : 0 < B) (hm : 0 < m)
    (hEs : 0 < Es) :
    (B * k * cos (k * x) * ((2 + k * t * cosh (k * t) / sinh (k * t)) * sinh (k * 0) - k * 0 * cosh (k * 0)) - m * deriv (fun z ↦ B * cos (k * x) * (k * z * sinh (k * z) - (1 + k * t * cosh (k * t) / sinh (k * t)) * cosh (k * z))) 0) / Es = 0 := by
  have hder : HasDerivAt (fun z ↦ B * cos (k * x) * (k * z * sinh (k * z) - (1 + k * t * cosh (k * t) / sinh (k * t)) * cosh (k * z))) _ 0 :=
    ((((hasDerivAt_id' _).const_mul k).fun_mul ((hasDerivAt_id' _).const_mul k).sinh).fun_sub (((hasDerivAt_id' _).const_mul k).cosh.const_mul (1 + k * t * cosh (k * t) / sinh (k * t)))).const_mul (B * cos (k * x))
  rw [hder.deriv]
  norm_num

/-- The ripple's normal displacement at the face of the pad is uface = 2Bk·sinh(kt)·cos(kx)/Es. -/
theorem normal_displacement_at_face (x k t B m Es uface : ℝ) (hx : 0 < x) (hk : 0 < k) (ht : 0 < t) (hB : 0 < B) (hm : 0 < m)
    (hEs : 0 < Es)
    (euface : uface = (B * k * cos (k * x) * ((2 + k * t * cosh (k * t) / sinh (k * t)) * sinh (k * t) - k * t * cosh (k * t)) - m * deriv (fun z ↦ B * cos (k * x) * (k * z * sinh (k * z) - (1 + k * t * cosh (k * t) / sinh (k * t)) * cosh (k * z))) t) / Es) :
    uface = 2 * B * k * sinh (k * t) * cos (k * x) / Es := by
  subst euface
  have hder : HasDerivAt (fun z ↦ B * cos (k * x) * (k * z * sinh (k * z) - (1 + k * t * cosh (k * t) / sinh (k * t)) * cosh (k * z))) _ t :=
    ((((hasDerivAt_id' _).const_mul k).fun_mul ((hasDerivAt_id' _).const_mul k).sinh).fun_sub (((hasDerivAt_id' _).const_mul k).cosh.const_mul (1 + k * t * cosh (k * t) / sinh (k * t)))).const_mul (B * cos (k * x))
  rw [hder.deriv]
  field_simp
  ring

/-- The leading finite-thickness stress term, Es·S/(2πt²) times π²/4 with S = πDw/4, equals η·Es·D/w, where η = (π²/32)(w/t)². -/
theorem thickness_correction_to_stress_eq_eta_form (t Es w D : ℝ) (ht : 0 < t) (hEs : 0 < Es) (hw : 0 < w) (hD : 0 < D) :
    Es * (π * D * w / 4) / (2 * π * t ^ 2) * (π ^ 2 / 4) = π ^ 2 / 32 * (w / t) ^ 2 * Es * D / w := by
  field_simp
  ring

/-- The ratio of Es·hh/P, the critical width at which a half-space touches the trench floor, to the pad thickness t equals the ratio of the trench depth hh to the pad's uniform compression P·t/Es. -/
theorem critical_width_over_thickness_eq_depth_over_compression (t Es P hh : ℝ) (ht : 0 < t) (hEs : 0 < Es) (hP : 0 < P) (hhh : 0 < hh) :
    Es * hh / P / t = hh / (P * t / Es) := by
  field_simp

end SagOfAnElasticPadOf
